import Mathlib

/-!
# Coulomb pseudopotential and the superconducting transition temperature

In a superconductor with constant density of states N₀, a dimensionless Coulomb repulsion g acts up to the Fermi energy E_F, and a phonon-mediated attraction λ up to Ω<E_F. Electron energies ξ are measured from the Fermi level. The variable l is λ, except in the flow equation, where it is the scaling parameter ∫tanh(ξ/2k_BT)dξ/ξ from the running cutoff to E_F. A and B are this integral over (0,Ω) and (Ω,E_F). P and Q are the pair amplitudes summed over states with |ξ|<Ω and Ω<|ξ|<E_F.

Taken as given are the second-order free energy relative to the normal state, N₀δF = P²/A+Q²/B+g(P+Q)²−λP², and, for λ>μ* and k_BT_c≪Ω, the transition temperature k_BT_c ≈ 1.13Ω·exp(−1/(λ−μ*)). Here μ* = g/(1+gB) is the Coulomb pseudopotential, with the low-temperature value B = lw−lo, where lw = ln E_F and lo = ln Ω.
-/

open Real

namespace CoulombPseudopotentialAndTheSuperconductingTransition

/-- For positive bare repulsion g and positive scaling parameter l, the derivative of the running repulsion g/(1+gl) with respect to l is minus its square. -/
theorem running_repulsion_satisfies_flow_equation (g l : ℝ) (hg : 0 < g) (hl : 0 < l) :
    deriv (fun l ↦ g / (1 + g * l)) l = -(g / (1 + g * l)) ^ 2 := by
  have hder : HasDerivAt (fun l ↦ g / (1 + g * l)) _ l :=
    (hasDerivAt_const _ g).fun_div (((hasDerivAt_id' _).const_mul g).const_add 1) (by positivity)
  rw [hder.deriv]
  field_simp
  ring

/-- For positive g, l, A, B, P and Q, the second-order free energy N₀δF equals (1/A + g/(1+gB) − l)P² plus (1/B + g) times the square of Q + gBP/(1+gB). -/
theorem pairing_free_energy_completed_square (g l A B P Q : ℝ) (hg : 0 < g) (hl : 0 < l) (hA : 0 < A) (hB : 0 < B) (hP : 0 < P)
    (hQ : 0 < Q) :
    P ^ 2 / A + Q ^ 2 / B + g * (P + Q) ^ 2 - l * P ^ 2 = (1 / A + g / (1 + g * B) - l) * P ^ 2 + (1 / B + g) * (Q + g * B * P / (1 + g * B)) ^ 2 := by
  field_simp
  ring

/-- For positive g, l and B with l ≠ μ*, the exponent −1/(l − μ*) in the formula for T_c has the derivative (μ*/(l − μ*))² with respect to B, where μ* = g/(1+gB). -/
theorem tc_exponent_derivative_wrt_cutoff_log (g l B : ℝ) (hg : 0 < g) (hl : 0 < l) (hB : 0 < B) (hne : l - g / (1 + g * B) ≠ 0) :
    deriv (fun B ↦ (-1) / (l - g / (1 + g * B))) B = (g / (1 + g * B) / (l - g / (1 + g * B))) ^ 2 := by
  have hder : HasDerivAt (fun B ↦ (-1) / (l - g / (1 + g * B))) _ B :=
    (hasDerivAt_const _ (-1)).fun_div (((hasDerivAt_const _ g).fun_div (((hasDerivAt_id' _).const_mul g).const_add 1) (by positivity)).const_sub l) hne
  rw [hder.deriv]
  field_simp
  ring

/-- For positive g, l, lo and lw and nonzero denominators, half the derivative of lo − 1/(l − μ*), which is ln T_c up to a constant, with respect to lo = ln Ω equals (1 − (μ*/(l − μ*))²)/2, where μ* = g/(1+g(lw − lo)). This is the isotope exponent when Ω varies as the inverse square root of the ionic mass at fixed g, l and E_F. -/
theorem isotope_exponent_formula (g l lo lw : ℝ) (hg : 0 < g) (hl : 0 < l) (hlo : 0 < lo) (hlw : 0 < lw)
    (hne : l - g / (1 + g * (lw - lo)) ≠ 0) (hne1 : 1 + g * (lw - lo) ≠ 0) :
    deriv (fun lo ↦ lo - 1 / (l - g / (1 + g * (lw - lo)))) lo / 2 = (1 - (g / (1 + g * (lw - lo)) / (l - g / (1 + g * (lw - lo)))) ^ 2) / 2 := by
  have hder : HasDerivAt (fun lo ↦ lo - 1 / (l - g / (1 + g * (lw - lo)))) _ lo :=
    (hasDerivAt_id' _).fun_sub ((hasDerivAt_const _ 1).fun_div (((hasDerivAt_const _ g).fun_div ((((hasDerivAt_id' _).const_sub lw).const_mul g).const_add 1) hne1).const_sub l) hne)
  rw [hder.deriv]
  field_simp
  ring

end CoulombPseudopotentialAndTheSuperconductingTransition
